import Mathlib

/-!
# Parallel first-order channels: reactant decay and variance of the activation energies

A reactant in a closed, well-mixed vessel disappears through parallel, irreversible first-order channels. The temperature is constant during a run, and each channel follows an Arrhenius law with a constant prefactor and a constant activation energy.

For the decay through three channels, t is the time, g is the initial amount of reactant, and x1, x2 and x3 are the rate constants of the channels.

For the case of two channels, e1 and e2 are their molar activation energies. The branching fraction p is the rate constant of channel 1 divided by the sum of both rate constants, and 1 − p is the fraction of channel 2. The mean activation energy weighted by these fractions is e2 + p(e1 − e2).
-/

open Real

namespace ParallelFirstOrderChannelsReactantDecay

/-- The time derivative of the reactant amount g·exp(−(x1 + x2 + x3)t) is −(x1 + x2 + x3) times that amount. -/
theorem exponential_decay_satisfies_three_channel_rate_law (t g x1 x2 x3 : ℝ) (ht : 0 < t) (hg : 0 < g) (hx1 : 0 < x1) (hx2 : 0 < x2) (hx3 : 0 < x3) :
    deriv (fun t ↦ g * exp ((-(x1 + x2 + x3)) * t)) t = (-(x1 + x2 + x3)) * g * exp ((-(x1 + x2 + x3)) * t) := by
  have hder : HasDerivAt (fun t ↦ g * exp ((-(x1 + x2 + x3)) * t)) _ t :=
    ((hasDerivAt_id' _).const_mul (-(x1 + x2 + x3))).exp.const_mul g
  rw [hder.deriv]
  ring

/-- The variance of the two activation energies, weighted by the branching fractions, equals (e1 − e2)²/4 minus (p − 1/2)²(e1 − e2)². -/
theorem two_channel_activation_energy_variance (e1 e2 p : ℝ) (he1 : 0 < e1) (he2 : 0 < e2) (hp : 0 < p) :
    p * (e1 - (e2 + p * (e1 - e2))) ^ 2 + (1 - p) * (e2 - (e2 + p * (e1 - e2))) ^ 2 = (e1 - e2) ^ 2 / 4 - (p - 1 / 2) ^ 2 * (e1 - e2) ^ 2 := by
  ring

end ParallelFirstOrderChannelsReactantDecay
